import Mathlib

/-!
# Static polarisation of a dielectric sphere in a continuum

A sphere of a polar liquid with static relative permittivity es is embedded in a continuum of relative permittivity ec; both are positive. External sources produce the uniform static field E_p in the cavity when it is empty. With the liquid in place, the field E inside is the sum of E_p, the depolarisation field −P/(3ε₀) of the uniform polarisation P, and the reaction field of the continuum, 2(ec − 1)/(2ec + 1) · P/(3ε₀). The liquid responds linearly, P = ε₀(es − 1)E. The symbol Ps is the dimensionless static polarisation P/(ε₀E_p).
-/

open Real

namespace StaticPolarisationOfADielectricSphere

/-- The coefficients of P/ε₀ in the depolarisation field and in the reaction field add up to −1/(2ec + 1). -/
theorem depolarisation_and_reaction_field_coefficients_sum (ec : ℝ) (hec : 0 < ec) :
    (-1) / 3 + 2 * (ec - 1) / (3 * (2 * ec + 1)) = (-1) / (2 * ec + 1) := by
  field_simp
  ring

/-- The polarisation Ps = (es − 1)(2ec + 1)/(2ec + es) equals es − 1 times the inside field E/E_p = 1 − Ps/(2ec + 1). -/
theorem static_polarisation_satisfies_linear_response (ec es Ps : ℝ) (hec : 0 < ec) (hes : 0 < es)
    (ePs : Ps = (es - 1) * (2 * ec + 1) / (2 * ec + es)) :
    Ps = (es - 1) * (1 - Ps / (2 * ec + 1)) := by
  subst ePs
  field_simp
  ring

end StaticPolarisationOfADielectricSphere
